import Mathlib

/-!
# Thermal expansion and stress of a plate in steady heat flow

A thin, uniform, isotropic elastic plate (Young's modulus Es, expansion coefficient al) has a steady temperature rise θ above its stress-free temperature. Strains are small; u, v, w are displacements along x, y, z (z from the midplane). Stress-free expansion requires normal strains al·θ and no shear. thh is a harmonic example of θ.

An infinite strip 0 ≤ x ≤ L with free edges, zero net force and moment, thickness t, conductivity k and heat-loss coefficient h per face has ms = L√(h/(2kt)). There ta and tb are the mean and half-difference of the edge rises; evenf and oddf are their edge-stress factors.

A traction-free panel 0 ≤ x ≤ aa, |y| ≤ bb/2 with insulated faces has θ = thp = ta + gs·x; here ta is the cold-edge rise and gs the gradient. A hot-edge ripple tb·cos(kap·y) adds thw to θ.
-/

open Real

namespace ThermalExpansionAndStressOfA

/-- For the temperature rise thh = x³ − 3xy², the displacement v = al·(x³y − xy³) has the normal strain ∂v/∂y = al·thh. -/
theorem cubic_temperature_strain_yy_eq_thermal_strain (x y al thh : ℝ) (hal : 0 < al) (ethh : thh = x ^ 3 - 3 * x * y ^ 2) :
    deriv (fun y ↦ al * (x ^ 3 * y - x * y ^ 3)) y = al * thh := by
  subst ethh
  have hder : HasDerivAt (fun y ↦ al * (x ^ 3 * y - x * y ^ 3)) _ y :=
    (((hasDerivAt_id' _).const_mul (x ^ 3)).fun_sub (((hasDerivAt_id' _).fun_pow 3).const_mul x)).const_mul al
  rw [hder.deriv]
  ring

/-- The strip's stress σyy, written as −Es·al times the departure of θ from its least-squares line, takes the value −Es·al·(ta·evenf + tb·oddf) at the hot edge x = L. Here evenf = 1 − tanh(ms)/ms and oddf = 1 − 3(ms·coth(ms) − 1)/ms². -/
theorem strip_stress_at_hot_edge (al Es ta tb ms evenf oddf : ℝ) (hal : 0 < al) (hEs : 0 < Es) (hta : 0 < ta)
    (htb : 0 < tb) (hms : 0 < ms) (eevenf : evenf = 1 - tanh ms / ms)
    (eoddf : oddf = 1 - 3 * (ms / tanh ms - 1) / ms ^ 2) :
    (-Es) * al * (ta * cosh (ms * 1) / cosh ms + tb * sinh (ms * 1) / sinh ms - ta * tanh ms / ms - 3 * tb * (ms / tanh ms - 1) / ms ^ 2 * 1) = (-Es) * al * (ta * evenf + tb * oddf) := by
  subst eoddf eevenf
  field_simp
  ring

/-- On the middle line x = L/2, the expression for the strip's stress σyy reduces to Es·al·ta·(tanh(ms)/ms − 1/cosh(ms)), which does not contain the half-difference tb of the edge rises. -/
theorem strip_stress_on_middle_line (al Es ta tb ms : ℝ) (hal : 0 < al) (hEs : 0 < Es) (hta : 0 < ta) (htb : 0 < tb)
    (hms : 0 < ms) :
    (-Es) * al * (ta * cosh (ms * 0) / cosh ms + tb * sinh (ms * 0) / sinh ms - ta * tanh ms / ms - 3 * tb * (ms / tanh ms - 1) / ms ^ 2 * 0) = Es * al * ta * (tanh ms / ms - 1 / cosh ms) := by
  simp
  ring

/-- The panel's displacement v = al·(ta + gs·x)·y has the normal strain ∂v/∂y = al·thp, the free thermal strain. -/
theorem panel_strain_yy_eq_thermal_strain (x y al gs ta thp : ℝ) (hal : 0 < al) (hgs : 0 < gs) (hta : 0 < ta)
    (ethp : thp = ta + gs * x) :
    deriv (fun y ↦ al * (ta + gs * x) * y) y = al * thp := by
  subst ethp
  have hder : HasDerivAt (fun y ↦ al * (ta + gs * x) * y) _ y :=
    (hasDerivAt_id' _).const_mul (al * (ta + gs * x))
  rw [hder.deriv]
  ring

/-- The panel's displacements u = al·(ta·x + gs·(x² − y²)/2) and v = al·(ta + gs·x)·y satisfy ∂u/∂y = −∂v/∂x, so the in-plane shear strain is zero. -/
theorem panel_shear_strain_xy_vanishes (x y al gs ta : ℝ) (hal : 0 < al) (hgs : 0 < gs) (hta : 0 < ta) :
    deriv (fun y ↦ al * (ta * x + gs * (x ^ 2 - y ^ 2) / 2)) y = -deriv (fun x ↦ al * (ta + gs * x) * y) x := by
  have hder1 : HasDerivAt (fun y ↦ al * (ta * x + gs * (x ^ 2 - y ^ 2) / 2)) _ y :=
    ((((((hasDerivAt_id' _).fun_pow 2).const_sub (x ^ 2)).const_mul gs).div_const 2).const_add (ta * x)).const_mul al
  have hder2 : HasDerivAt (fun x ↦ al * (ta + gs * x) * y) _ x :=
    ((((hasDerivAt_id' _).const_mul gs).const_add ta).const_mul al).mul_const y
  rw [hder1.deriv, hder2.deriv]
  ring

/-- The local rotation (∂v/∂x − ∂u/∂y)/2 of the panel's displacement field equals al·gs·y. -/
theorem panel_rotation_linear_in_y (x y al gs ta : ℝ) (hal : 0 < al) (hgs : 0 < gs) (hta : 0 < ta) :
    (deriv (fun x ↦ al * (ta + gs * x) * y) x - deriv (fun y ↦ al * (ta * x + gs * (x ^ 2 - y ^ 2) / 2)) y) / 2 = al * gs * y := by
  have hder1 : HasDerivAt (fun x ↦ al * (ta + gs * x) * y) _ x :=
    ((((hasDerivAt_id' _).const_mul gs).const_add ta).const_mul al).mul_const y
  have hder2 : HasDerivAt (fun y ↦ al * (ta * x + gs * (x ^ 2 - y ^ 2) / 2)) _ y :=
    ((((((hasDerivAt_id' _).fun_pow 2).const_sub (x ^ 2)).const_mul gs).div_const 2).const_add (ta * x)).const_mul al
  rw [hder1.deriv, hder2.deriv]
  ring

/-- Along the center line y = 0, the difference of u between x = aa and x = 0 is al·aa times the mean of the two edge rises, ta and ta + gs·aa. -/
theorem panel_center_line_lengthening (al aa gs ta : ℝ) (hal : 0 < al) (haa : 0 < aa) (hgs : 0 < gs) (hta : 0 < ta) :
    al * (ta * aa + gs * (aa ^ 2 - 0 ^ 2) / 2) - al * (ta * 0 + gs * (0 ^ 2 - 0 ^ 2) / 2) = al * aa * (ta + (ta + gs * aa)) / 2 := by
  ring

/-- At any x, the difference of v between the edges y = bb/2 and y = −bb/2, which is the increase in the panel's width, equals al·thp·bb. -/
theorem panel_width_lengthening (x al bb gs ta thp : ℝ) (hal : 0 < al) (hbb : 0 < bb) (hgs : 0 < gs) (hta : 0 < ta)
    (ethp : thp = ta + gs * x) :
    al * (ta + gs * x) * (bb / 2) - al * (ta + gs * x) * ((-bb) / 2) = al * thp * bb := by
  subst ethp
  ring

/-- On a line of constant x across the panel, the displacement u at the middle y = 0 exceeds that at the end y = bb/2 by al·gs·bb²/8. -/
theorem panel_bow_of_cross_line (x al bb gs ta : ℝ) (hal : 0 < al) (hbb : 0 < bb) (hgs : 0 < gs) (hta : 0 < ta) :
    al * (ta * x + gs * (x ^ 2 - 0 ^ 2) / 2) - al * (ta * x + gs * (x ^ 2 - (bb / 2) ^ 2) / 2) = al * gs * bb ^ 2 / 8 := by
  ring

/-- With −al·gs·z²/2 added to the panel's displacement u and with w = al·(ta + gs·x)·z, one has ∂u/∂z = −∂w/∂x, so the shear strain in the xz plane is zero. -/
theorem panel_shear_strain_xz_vanishes (x y z al gs ta : ℝ) (hal : 0 < al) (hgs : 0 < gs) (hta : 0 < ta) :
    deriv (fun z ↦ al * (ta * x + gs * (x ^ 2 - y ^ 2) / 2) - al * gs * z ^ 2 / 2) z = -deriv (fun x ↦ al * (ta + gs * x) * z) x := by
  have hder1 : HasDerivAt (fun z ↦ al * (ta * x + gs * (x ^ 2 - y ^ 2) / 2) - al * gs * z ^ 2 / 2) _ z :=
    ((((hasDerivAt_id' _).fun_pow 2).const_mul (al * gs)).div_const 2).const_sub (al * (ta * x + gs * (x ^ 2 - y ^ 2) / 2))
  have hder2 : HasDerivAt (fun x ↦ al * (ta + gs * x) * z) _ x :=
    ((((hasDerivAt_id' _).const_mul gs).const_add ta).const_mul al).mul_const z
  rw [hder1.deriv, hder2.deriv]
  ring

/-- The displacement w = al·(ta + gs·x)·z has the normal strain ∂w/∂z = al·thp through the thickness of the panel. -/
theorem panel_strain_zz_eq_thermal_strain (x z al gs ta thp : ℝ) (hal : 0 < al) (hgs : 0 < gs) (hta : 0 < ta)
    (ethp : thp = ta + gs * x) :
    deriv (fun z ↦ al * (ta + gs * x) * z) z = al * thp := by
  subst ethp
  have hder : HasDerivAt (fun z ↦ al * (ta + gs * x) * z) _ z :=
    (hasDerivAt_id' _).const_mul (al * (ta + gs * x))
  rw [hder.deriv]
  ring

/-- For the added temperature thw = tb·sinh(kap·x)·cos(kap·y)/sinh(kap·aa), the added displacement u = al·tb·(cosh(kap·x)·cos(kap·y) − 1)/(kap·sinh(kap·aa)) has the normal strain ∂u/∂x = al·thw. -/
theorem edge_ripple_strain_xx_eq_thermal_strain (x y al aa kap tb thw : ℝ) (hal : 0 < al) (haa : 0 < aa) (hkap : 0 < kap) (htb : 0 < tb)
    (ethw : thw = tb * sinh (kap * x) * cos (kap * y) / sinh (kap * aa)) :
    deriv (fun x ↦ al * tb * (cosh (kap * x) * cos (kap * y) - 1) / (kap * sinh (kap * aa))) x = al * thw := by
  subst ethw
  have hder : HasDerivAt (fun x ↦ al * tb * (cosh (kap * x) * cos (kap * y) - 1) / (kap * sinh (kap * aa))) _ x :=
    (((((hasDerivAt_id' _).const_mul kap).cosh.mul_const (cos (kap * y))).sub_const 1).const_mul (al * tb)).div_const (kap * sinh (kap * aa))
  rw [hder.deriv]
  field_simp

end ThermalExpansionAndStressOfA
